import Mathlib

/-!
# Area and perimeter currents of a circular diode

A circular diode carries a current of uniform density ja through its area and an additional edge current je per unit length of its perimeter. Both are independent of the diameter. The total current divided by the disc area is then ja + 4·je/d for diameter d; d1 and d2 are the diameters of two such diodes.

For the temperature dependence, both currents follow thermionic emission with the same Richardson constant and voltage, and with fixed barriers. An effective width converts the edge's current density into je. The crossover diameter, where area and edge currents are equal, is 4·exp(g/t) in units of this width. Here t is the absolute temperature and g is the area barrier energy minus the edge barrier energy, divided by the Boltzmann constant.

For a disc larger than drawn, dd is the drawn diameter and ss the sideways extension all round, so the true diameter is dd + 2·ss.
-/

open Real

namespace AreaAndPerimeterCurrentsOfA

/-- The difference of diameter times total current density for two diodes, divided by the difference of their diameters, equals the area current density. -/
theorem area_current_density_from_two_diameters (ja je d1 d2 : ℝ) (hja : 0 < ja) (hje : 0 < je) (hd1 : 0 < d1) (hd2 : 0 < d2)
    (hne : d2 - d1 ≠ 0) :
    (d2 * (ja + 4 * je / d2) - d1 * (ja + 4 * je / d1)) / (d2 - d1) = ja := by
  field_simp
  ring

/-- The edge current per unit length equals the product of the two diameters times the difference in total current density (first diode minus second), divided by four times the difference in diameter (second minus first). -/
theorem edge_current_from_two_diameters (ja je d1 d2 : ℝ) (hja : 0 < ja) (hje : 0 < je) (hd1 : 0 < d1) (hd2 : 0 < d2)
    (hne : 4 * (d2 - d1) ≠ 0) :
    d1 * d2 * (ja + 4 * je / d1 - (ja + 4 * je / d2)) / (4 * (d2 - d1)) = je := by
  grind

/-- The derivative of the logarithm of the crossover diameter, in units of the effective edge width, with respect to temperature is −g/t². -/
theorem deriv_log_crossover_diameter_temperature (t g : ℝ) (ht : 0 < t) (hg : 0 < g) :
    deriv (fun t ↦ log (4 * exp (g / t))) t = (-g) / t ^ 2 := by
  have hder : HasDerivAt (fun t ↦ log (4 * exp (g / t))) _ t :=
    (((hasDerivAt_const _ g).fun_div (hasDerivAt_id' _) (by positivity)).exp.const_mul 4).log (by positivity)
  rw [hder.deriv]
  field_simp
  ring

/-- The total current of the extended disc divided by the drawn area is the sum of the area current density, a term in 1/dd and a term in 1/dd², with the coefficients given here. -/
theorem current_density_with_drawn_area (ja je dd ss : ℝ) (hja : 0 < ja) (hje : 0 < je) (hdd : 0 < dd) (hss : 0 < ss) :
    (ja * π * (dd + 2 * ss) ^ 2 / 4 + je * π * (dd + 2 * ss)) / (π * dd ^ 2 / 4) = ja + 4 * (je + ss * ja) / dd + 4 * ss * (2 * je + ss * ja) / dd ^ 2 := by
  field_simp
  ring

end AreaAndPerimeterCurrentsOfA
